import Mathlib

/-!
# Hydroxide depletion in a well-mixed photoresist developer puddle

A well-mixed developer puddle dissolves exposed photoresist. In this model, each dissolved acidic site AH neutralises one hydroxide ion, the puddle volume is constant, and the dissolution rate is proportional to the squared excess of hydroxide concentration over a threshold.

Here fs is the exposed area fraction, ss the film's site concentration, hs the film thickness, Hs the initial puddle depth, cs the initial hydroxide concentration, and g = fs·ss·hs/(Hs·(cs − threshold)). u is developed depth divided by hs; ts is time divided by the clearing time without depletion. Then du/dts = (1 − g·u)², and the fractional hydroxide drop at clearing is δ = fs·ss·hs/(Hs·cs).

In one variant, dissolved resist adds its volume to the puddle. In another, neutralisation is an equilibrium with constant Ks = [A⁻]/([AH][OH⁻]), where y = [A⁻] and Ss = [AH] + [A⁻] at clearing.
-/

open Real

namespace HydroxideDepletionInAWellMixed

/-- For positive u and g with 1 − g·u ≠ 0, the scaled development time u/(1 − g·u) has derivative 1/(1 − g·u)² with respect to the relative depth u. This is the reciprocal of the scaled dissolution rate. -/
theorem development_time_derivative_eq_inverse_rate (u g : ℝ) (hu : 0 < u) (hg : 0 < g) (hne : 1 - g * u ≠ 0) (hne1 : (1 - g * u) ^ 2 ≠ 0) :
    deriv (fun u ↦ u / (1 - g * u)) u = 1 / (1 - g * u) ^ 2 := by
  have hder : HasDerivAt (fun u ↦ u / (1 - g * u)) _ u :=
    (hasDerivAt_id' _).fun_div (((hasDerivAt_id' _).const_mul g).const_sub 1) hne
  rw [hder.deriv]
  ring

/-- For positive u and g with 1 − g·u ≠ 0, the integrated form (1/(1 − g·u) − 1)/g of the scaled development time equals u/(1 − g·u). -/
theorem integrated_development_time_simplifies (u g : ℝ) (hu : 0 < u) (hg : 0 < g) (hne : 1 - g * u ≠ 0) :
    (1 / (1 - g * u) - 1) / g = u / (1 - g * u) := by
  field_simp
  ring

/-- For positive ts and g, the relative depth u = ts/(1 + g·ts) satisfies the rate equation du/dts = (1 − g·u)². -/
theorem developed_depth_satisfies_rate_equation (ts g : ℝ) (hts : 0 < ts) (hg : 0 < g) :
    deriv (fun ts ↦ ts / (1 + g * ts)) ts = (1 - g * ts / (1 + g * ts)) ^ 2 := by
  have hder : HasDerivAt (fun ts ↦ ts / (1 + g * ts)) _ ts :=
    (hasDerivAt_id' _).fun_div (((hasDerivAt_id' _).const_mul g).const_add 1) (by positivity)
  rw [hder.deriv]
  field_simp
  ring

/-- With the resist volume added to the puddle, the fractional hydroxide drop is taken as δ_V = 1 − (Hs·cs − fs·ss·hs)/((Hs + fs·hs)·cs). Its relative change δ_V/δ − 1 from the constant-volume value equals (cs/ss)·(1 − δ)/(1 + fs·hs/Hs). -/
theorem relative_change_of_depletion_from_added_volume (fs ss hs Hs cs : ℝ) (hfs : 0 < fs) (hss : 0 < ss) (hhs : 0 < hs) (hHs : 0 < Hs)
    (hcs : 0 < cs) :
    (1 - (Hs * cs - fs * ss * hs) / ((Hs + fs * hs) * cs)) / (fs * ss * hs / (Hs * cs)) - 1 = cs / ss * (1 - fs * ss * hs / (Hs * cs)) / (1 + fs * hs / Hs) := by
  field_simp
  ring

/-- The difference between the two sides of the equilibrium condition Ks·(Ss − y)·(cs − y) = y, divided by Ks, equals the quadratic y² − (Ss + cs + 1/Ks)·y + Ss·cs. -/
theorem neutralisation_equilibrium_as_quadratic (cs y Ss Ks : ℝ) (hcs : 0 < cs) (hy : 0 < y) (hSs : 0 < Ss) (hKs : 0 < Ks) :
    (Ks * (Ss - y) * (cs - y) - y) / Ks = y ^ 2 - (Ss + cs + 1 / Ks) * y + Ss * cs := by
  field_simp
  ring

/-- At y = Ss, where all dissolved sites would be ionised, the quadratic y² − (Ss + cs + 1/Ks)·y + Ss·cs takes the value −Ss/Ks. -/
theorem equilibrium_quadratic_at_full_ionisation (cs Ss Ks : ℝ) (hcs : 0 < cs) (hSs : 0 < Ss) (hKs : 0 < Ks) :
    Ss ^ 2 - (Ss + cs + 1 / Ks) * Ss + Ss * cs = (-Ss) / Ks := by
  ring

end HydroxideDepletionInAWellMixed
